import Mathlib

/-!
# Apparent size of a sphere imaged by a spherical AFM tip

An atomic force microscope images a rigid sphere of radius ra, fixed on a flat substrate. Its rigid upright tip has a spherical end of radius Ra, joined tangentially to a cone of half-angle θ. It records the apex height zz at first contact against the horizontal distance x between tip axis and sphere centre. For contact on the spherical end, x² + (zz + Ra − ra)² = (Ra + ra)², and the contact point lies at height ra(1 + cos φ), φ being the contact normal's angle from the vertical. With tt = (1 − sin θ)/cos θ, this holds out to the image's edge (zz = 0, x = x₀) if ra/Ra ≤ tt²; there cos φ = (Ra − ra)/(Ra + ra). Otherwise the cone takes over, and the base width is 2(Ra·tt + ra/tt). The theorems check algebraic steps from these relations.
-/

open Real

namespace ApparentSizeOfASphereImaged

/-- For contact on the spherical end, the squared half-width of the image at its base, x₀² = (Ra + ra)² − (Ra − ra)², equals 4·Ra·ra. -/
theorem base_half_width_squared_eq_four_mul_radii (Ra ra : ℝ) (hRa : 0 < Ra) (hra : 0 < ra) :
    (Ra + ra) ^ 2 - (Ra - ra) ^ 2 = 4 * Ra * ra := by
  ring

/-- For contact on the spherical end, the squared half-width of the image at height zz, (Ra + ra)² − (zz + Ra − ra)², factorises as (2·ra − zz)(2·Ra + zz). -/
theorem half_width_squared_at_height_factorises (Ra ra zz : ℝ) (hRa : 0 < Ra) (hra : 0 < ra) (hzz : 0 < zz) :
    (Ra + ra) ^ 2 - (zz + Ra - ra) ^ 2 = (2 * ra - zz) * (2 * Ra + zz) := by
  ring

/-- The already integrated expression for the volume under the image, for contact on the spherical end and with x₀² = 4·Ra·ra inserted, equals (4π/3)·ra²·(3·Ra + ra). -/
theorem image_volume_expression_simplifies (Ra ra : ℝ) (hRa : 0 < Ra) (hra : 0 < ra) :
    2 * π * ((-(Ra - ra)) * 4 * Ra * ra / 2 + ((Ra + ra) ^ 3 - (Ra - ra) ^ 3) / 3) = 4 * π / 3 * ra ^ 2 * (3 * Ra + ra) := by
  ring

/-- At the edge of the image, with contact on the spherical end and so cos φ = (Ra − ra)/(Ra + ra), the height ra(1 + cos φ) of the contact point equals 2·Ra·ra/(Ra + ra). -/
theorem contact_height_at_image_edge (Ra ra : ℝ) (hRa : 0 < Ra) (hra : 0 < ra) :
    ra * (1 + (Ra - ra) / (Ra + ra)) = 2 * Ra * ra / (Ra + ra) := by
  field_simp
  ring

/-- At the limiting end radius Ra = ra/tt², the base width for contact on the cone, 2(Ra·tt + ra/tt), equals 4·ra/tt. -/
theorem cone_base_width_at_limiting_tip_radius (ra tt : ℝ) (hra : 0 < ra) (htt : 0 < tt) :
    2 * (ra / tt ^ 2 * tt + ra / tt) = 4 * ra / tt := by
  field_simp
  ring

end ApparentSizeOfASphereImaged
